import Mathlib

/-!
# Two steps in the theory of heat conduction by phonons in a glass

In an isotropic glass, phonons carry heat and are resonantly absorbed by tunnelling two-level systems. One phonon branch has the sound velocity v1 and linear dispersion, so a mode of angular frequency w1 has the wave number w1/v1. The mass density is r1, the volume is V1, and h1 is the reduced Planck constant ħ. A strain e adds g1 e σ_z to the Hamiltonian of a two-level system, in the basis of its two wells; g1² is averaged over orientations. Fermi's golden rule gives the absorption rate as a prefactor times n (Δ₀/E)² δ(E − ħω), with n the phonon number, Δ₀ the tunnelling energy, E the level splitting and ω = w1. In the conductivity integral, x = ħω/(k_B T) is the phonon energy divided by the thermal energy at temperature T.
-/

open Real

namespace TwoStepsInTheTheoryOf

/-- For a phonon of wave number w1/v1, the prefactor of the golden-rule absorption rate equals π g1² w1/(r1 V1 v1²). -/
theorem golden_rule_absorption_prefactor (r1 V1 w1 v1 g1 h1 : ℝ) (hr1 : 0 < r1) (hV1 : 0 < V1) (hw1 : 0 < w1) (hv1 : 0 < v1)
    (hg1 : 0 < g1) (hh1 : 0 < h1) :
    2 * π / h1 * g1 ^ 2 * h1 * (w1 / v1) ^ 2 / (2 * r1 * V1 * w1) = π * g1 ^ 2 * w1 / (r1 * V1 * v1 ^ 2) := by
  field_simp

/-- For x > 0, the derivative of 1/sinh²(x/2) with respect to x is −cosh(x/2)/sinh³(x/2). -/
theorem deriv_one_div_sinh_half_sq (x : ℝ) (hx : 0 < x) :
    deriv (fun x ↦ 1 / (sinh (x / 2)) ^ 2) x = (-cosh (x / 2)) / (sinh (x / 2)) ^ 3 := by
  have hder : HasDerivAt (fun x ↦ 1 / (sinh (x / 2)) ^ 2) _ x :=
    (hasDerivAt_const _ 1).fun_div (((hasDerivAt_id' _).div_const 2).sinh.fun_pow 2) (by positivity)
  rw [hder.deriv]
  field_simp
  ring

end TwoStepsInTheTheoryOf
